import Mathlib

/-!
# Gallium deposition on a GaAs surface with site blocking and reopening

Triethylgallium is supplied to a GaAs surface whose metal sites are all free at the start. A free site receives one gallium atom at rate a and is then blocked by the ligands that arrive with it. A blocked site reopens at rate k in a single step and accepts gallium again at rate a. Both rates are constant and independent of the neighbouring sites.

The probability that a site is free at time s after the start is p. The length of the exposure is t. One monolayer means one deposited gallium atom per metal site, and the mean number of monolayers deposited is a·k·t/(a + k) + (a/(a + k))²·(1 − exp(−(a + k)·t)).
-/

open Real

namespace GalliumDepositionOnAGaasSurface

/-- The probability k/(a + k) + a/(a + k)·exp(−(a + k)·s) that a site is free satisfies the rate equation dp/ds = −a·p + k·(1 − p) at every time s > 0. -/
theorem free_site_probability_satisfies_rate_equation (a k s p : ℝ) (ha : 0 < a) (hk : 0 < k) (hs : 0 < s)
    (ep : p = k / (a + k) + a / (a + k) * exp ((-(a + k)) * s)) :
    deriv (fun s ↦ k / (a + k) + a / (a + k) * exp ((-(a + k)) * s)) s = (-a) * p + k * (1 - p) := by
  subst ep
  have hder : HasDerivAt (fun s ↦ k / (a + k) + a / (a + k) * exp ((-(a + k)) * s)) _ s :=
    (((hasDerivAt_id' _).const_mul (-(a + k))).exp.const_mul (a / (a + k))).const_add (k / (a + k))
  rw [hder.deriv]
  field_simp
  ring

/-- If blocked sites never reopen (k = 0), the formula for the mean number of monolayers deposited reduces to 1 − exp(−a·t). -/
theorem mean_deposit_without_reopening (a t : ℝ) (ha : 0 < a) (ht : 0 < t) (hne : a + 0 ≠ 0) :
    a * 0 * t / (a + 0) + (a / (a + 0)) ^ 2 * (1 - exp ((-(a + 0)) * t)) = 1 - exp ((-a) * t) := by
  field_simp
  ring

end GalliumDepositionOnAGaasSurface
